import Mathlib

/-!
# Logistic equation for carrier multiplication in an avalanche diode

In a single-photon avalanche diode, an avalanche starts from one carrier at time 0. Each carrier independently adds one carrier at the constant rate B and is lost at a constant lower rate; G > 0 is the net growth rate, B minus the loss rate. With N(t) the number of carriers at time t and z a fixed number, 0 ≤ z < 1, the population is described by h(t) = 1 − ⟨z^N(t)⟩, where the angle brackets denote the mean. For z = 0 this is the probability that carriers are still present at time t. The symbol y0 stands for 1 − z, the value of h at time 0, and hh for the value at time t of the closed formula for h. The denominator of this formula is assumed to be nonzero.
-/

open Real

namespace LogisticEquationForCarrierMultiplicationIn

/-- At any time t > 0, the closed formula for h satisfies the logistic equation dh/dt = h(G − B h). -/
theorem closed_formula_satisfies_logistic_equation (G B y0 t hh : ℝ) (hG : 0 < G) (hB : 0 < B) (hy0 : 0 < y0) (ht : 0 < t)
    (hne : 1 + B * y0 * (exp (G * t) - 1) / G ≠ 0)
    (ehh : hh = y0 * exp (G * t) / (1 + B * y0 * (exp (G * t) - 1) / G)) :
    deriv (fun t ↦ y0 * exp (G * t) / (1 + B * y0 * (exp (G * t) - 1) / G)) t = hh * (G - B * hh) := by
  subst ehh
  have hder : HasDerivAt (fun t ↦ y0 * exp (G * t) / (1 + B * y0 * (exp (G * t) - 1) / G)) _ t :=
    (((hasDerivAt_id' _).const_mul G).exp.const_mul y0).fun_div ((((((hasDerivAt_id' _).const_mul G).exp.sub_const 1).const_mul (B * y0)).div_const G).const_add 1) hne
  rw [hder.deriv]
  grind

/-- At time 0, the closed formula for h takes the value y0. -/
theorem closed_formula_has_initial_value_y0 (G B y0 : ℝ) (hG : 0 < G) (hB : 0 < B) (hy0 : 0 < y0)
    (hne : 1 + B * y0 * (exp (G * 0) - 1) / G ≠ 0) :
    y0 * exp (G * 0) / (1 + B * y0 * (exp (G * 0) - 1) / G) = y0 := by
  norm_num

end LogisticEquationForCarrierMultiplicationIn
